import Mathlib

/-!
# Edge placement error in lithography: two identities for Gaussian exponents

A lithographically printed edge fails when its placement error U + V exceeds the margin mm. The proximity error U is assumed uniform on [−bb, bb]. The overlay error V is assumed independent of U and Gaussian, with zero mean and standard deviation ss. The failure probability is then the mean of the standard normal upper tail over the interval from u₁ = (mm − bb)/ss to u₂ = (mm + bb)/ss. Replacing U by a zero-mean Gaussian of the same variance overstates this probability at large margins. This substitute has standard deviation tt and value x, so an edge landing exactly on the margin has overlay error mm − x. The theorems take mm, ss, bb and tt to be positive lengths and do not use the relation tt² = bb²/3.
-/

open Real

namespace EdgePlacementErrorInLithographyTwo

/-- For an edge on the margin, the sum x²/tt² + (mm − x)²/ss² of the squared standardized substitute and overlay errors equals mm²/σ² + (x − x₀)²/ω², where σ² = ss² + tt², x₀ = mm·tt²/σ² and ω² = tt²·ss²/σ². -/
theorem complete_square_in_gaussian_substitute_exponent (x ss mm tt : ℝ) (hss : 0 < ss) (hmm : 0 < mm) (htt : 0 < tt) :
    x ^ 2 / tt ^ 2 + (mm - x) ^ 2 / ss ^ 2 = mm ^ 2 / (ss ^ 2 + tt ^ 2) + (x - mm * tt ^ 2 / (ss ^ 2 + tt ^ 2)) ^ 2 * (ss ^ 2 + tt ^ 2) / (tt ^ 2 * ss ^ 2) := by
  field_simp
  ring

/-- For the limits u₁ = (mm − bb)/ss and u₂ = (mm + bb)/ss, the difference (u₂² − u₁²)/2, by which the exponent of the standard normal density falls from u₁ to u₂, equals 2·bb·mm/ss². -/
theorem half_difference_of_squared_tail_limits (bb ss mm : ℝ) (hbb : 0 < bb) (hss : 0 < ss) (hmm : 0 < mm) :
    (((mm + bb) / ss) ^ 2 - ((mm - bb) / ss) ^ 2) / 2 = 2 * bb * mm / ss ^ 2 := by
  ring

end EdgePlacementErrorInLithographyTwo
